import Mathlib

/-!
# Changes in group and size products when two thiol–alkene molecules bond

In a mixture of thiol and alkene monomers, each thiol group can add once to one alkene group, and no other reaction occurs. Two separate molecules, 1 and 2, merge when a thiol group of one bonds to an alkene group of the other. Before the merger, a1 and a2 are the numbers of unreacted thiol groups on molecules 1 and 2, b1 and b2 the numbers of unreacted alkene groups, and s1 and s2 the numbers of monomer units. The bond uses up one thiol group and one alkene group, so the merged molecule has a1 + a2 − 1 unreacted thiol groups, b1 + b2 − 1 unreacted alkene groups and s1 + s2 monomer units. All these numbers are treated as positive reals. Each change is the value for the merged molecule minus the sum of the values for the two separate molecules.
-/

open Real

namespace ChangesInGroupAndSizeProducts

/-- When two molecules merge, the number of ordered pairs of distinct unreacted thiol groups on the same molecule changes by 2(a1 − 1)(a2 − 1). -/
theorem merger_change_in_ordered_thiol_pairs (a1 a2 : ℝ) (ha1 : 0 < a1) (ha2 : 0 < a2) :
    (a1 + a2 - 1) * (a1 + a2 - 2) - a1 * (a1 - 1) - a2 * (a2 - 1) = 2 * (a1 - 1) * (a2 - 1) := by
  ring

/-- When molecule 1 bonds through a thiol group to an alkene group of molecule 2, the product of unreacted thiol and unreacted alkene numbers, summed over the molecules, changes by (a1 − 1)(b2 − 1) + a2·b1 − b1 − a2. -/
theorem merger_change_in_thiol_alkene_product (a1 a2 b1 b2 : ℝ) (ha1 : 0 < a1) (ha2 : 0 < a2) (hb1 : 0 < b1) (hb2 : 0 < b2) :
    (a1 + a2 - 1) * (b1 + b2 - 1) - a1 * b1 - a2 * b2 = (a1 - 1) * (b2 - 1) + a2 * b1 - b1 - a2 := by
  ring

/-- When two molecules merge, the product of unreacted thiol groups and monomer units, summed over the molecules, changes by (a1 − 1)·s2 + (a2 − 1)·s1. -/
theorem merger_change_in_thiol_size_product (a1 a2 s1 s2 : ℝ) (ha1 : 0 < a1) (ha2 : 0 < a2) (hs1 : 0 < s1) (hs2 : 0 < s2) :
    (a1 + a2 - 1) * (s1 + s2) - a1 * s1 - a2 * s2 = (a1 - 1) * s2 + (a2 - 1) * s1 := by
  ring

end ChangesInGroupAndSizeProducts
